import Mathlib

/-!
# Moving normal–superconducting wall in a self-heating strip

A superconducting strip of thickness d carries constant current density j. Its resistivity is ρ above Tc and zero below; heat capacity per volume c, thermal conductivity κ and heat-transfer coefficient h to a substrate at Tb are constant. A wall moves steadily at velocity v, with the normal phase on its left.

Put ℓ = √(κd/h), u = vcd/(hℓ), θ = (T − Tb)/(Tc − Tb) and ψ = ρj²d/(h(Tc − Tb)) > 1. With z = (x − vt)/ℓ, the heat balance is θ″ + uθ′ − θ + ψH(−z) = 0, where H is the unit step and θ(0) = 1.

In the theorems, p > 0 is the decay rate of θ in z on the cold side, with u = p − 1/p; heat-flux matching gives ψ = 1 + p². The variable g is ψ − 1, so u = (g − 1)/√g.
-/

open Real

namespace MovingNormalSuperconductingWallInA

/-- For p > 0, the hot-side profile 1 + p² − p²·exp(z/p) and the cold-side profile exp(−pz) have the same derivative with respect to z at the wall, z = 0. -/
theorem temperature_slopes_match_at_wall (p : ℝ) (hp : 0 < p) :
    deriv (fun z ↦ 1 + p ^ 2 - p ^ 2 * exp (z / p)) 0 = deriv (fun z ↦ exp ((-p) * z)) 0 := by
  have hder1 : HasDerivAt (fun z ↦ 1 + p ^ 2 - p ^ 2 * exp (z / p)) _ 0 :=
    (((hasDerivAt_id' _).div_const p).exp.const_mul (p ^ 2)).const_sub (1 + p ^ 2)
  have hder2 : HasDerivAt (fun z ↦ exp ((-p) * z)) _ 0 :=
    ((hasDerivAt_id' _).const_mul (-p)).exp
  rw [hder1.deriv, hder2.deriv]
  field_simp
  ring

/-- With u = p − 1/p, ψ = 1 + p² and p > 0, the algebraic identity u·pψ/2 = ψ(ψ − 2)/2 holds. Here pψ/2 stands for the integral of θ′² over z, and ψ(ψ − 2)/2 for heating minus cooling integrated over θ. -/
theorem wall_velocity_satisfies_first_integral_algebra (p : ℝ) (hp : 0 < p) :
    (p - 1 / p) * p * (1 + p ^ 2) / 2 = (1 + p ^ 2) * (p ^ 2 - 1) / 2 := by
  field_simp

/-- For g = ψ − 1 > 0, the scaled wall velocity u = (g − 1)/√g has the derivative (1 + g)/(2(√g)³) with respect to g, which is ψ/(2(ψ − 1)^(3/2)). -/
theorem derivative_of_wall_velocity_with_respect_to_heating (g : ℝ) (hg : 0 < g) :
    deriv (fun g ↦ (g - 1) / √g) g = (1 + g) / (2 * (√g) ^ 3) := by
  have hder : HasDerivAt (fun g ↦ (g - 1) / √g) _ g :=
    ((hasDerivAt_id' _).sub_const 1).fun_div ((hasDerivAt_id' _).sqrt (by positivity)) (by positivity)
  rw [hder.deriv]
  field_simp
  rw [Real.sq_sqrt (by positivity)]
  ring

end MovingNormalSuperconductingWallInA
